import Mathlib

/-!
# Two electrons on a sphere: triplet threshold and second-order correlation term

Two electrons move on a sphere of radius R and repel each other along the chord joining them (atomic units). The restricted Hartree–Fock orbital is constant, with energy 1/R. Displacing the spin-up and spin-down orbitals oppositely, by amplitudes ±t times a real spherical harmonic of angular momentum l ≥ 1 and unit mean square, changes the energy at second order by ω·t². The triplet coefficient is ω = l(l+1)/R² − 4/((2l+1)R), a kinetic term minus a Coulomb term.

As R → 0, second-order perturbation theory gives the correlation energy (exact minus restricted Hartree–Fock ground-state energy) as minus the sum over l ≥ 1 of 1/(l(l+1)(2l+1)).

These expressions are taken as premises; the theorems are algebraic identities for their terms. In both, p stands for the angular momentum l and may be any positive real number.
-/

open Real

namespace TwoElectronsOnASphereTriplet

/-- At the radius R = p(p+1)(2p+1)/4, the kinetic term p(p+1)/R² equals the Coulomb term 4/((2p+1)R), so the triplet coefficient of angular momentum p vanishes there. -/
theorem triplet_kinetic_term_eq_coulomb_term_at_threshold_radius (p : ℝ) (hp : 0 < p) :
    p * (p + 1) / (p * (p + 1) * (2 * p + 1) / 4) ^ 2 = 4 / ((2 * p + 1) * (p * (p + 1) * (2 * p + 1) / 4)) := by
  field_simp

/-- The magnitude 1/(p(p+1)(2p+1)) of the contribution of angular momentum p to the small-radius correlation energy equals the partial fractions 1/p + 1/(p+1) − 4/(2p+1). -/
theorem second_order_correlation_term_partial_fractions (p : ℝ) (hp : 0 < p) :
    1 / p + 1 / (p + 1) - 4 / (2 * p + 1) = 1 / (p * (p + 1) * (2 * p + 1)) := by
  field_simp
  ring

end TwoElectronsOnASphereTriplet
